import Mathlib

/-!
# Three identities for the escape of a positron from a repulsive Coulomb potential

A nonrelativistic, spinless positron of mass ms moves in the potential V = ks/r of a fixed point charge Ze. Here r is the distance from the charge and ks = Ze²/(4πε₀) > 0. Its energy lies in a window [E₁, E₂] with E₁ > 0, and v1s = √(2E₁/ms) is the speed at the lower edge. The theorems are calculus and algebra steps in bounding the probability of finding the positron within the distance vt of the charge at time t, for a speed 0 < v < v1s. Gw = r²/(1 + ep·r²) is a bounded weight that stands in for r², with a regularization parameter ep > 0 (an inverse squared length). The speed step d1 = (v1s − v)/3 defines an intermediate speed w = v1s − d1.
-/

open Real

namespace ThreeIdentitiesForTheEscapeOf

/-- The Coulomb potential V = ks/r satisfies r·dV/dr = −V for r > 0. -/
theorem radius_mul_deriv_coulomb_potential_eq_neg_potential (r ks : ℝ) (hr : 0 < r) (hks : 0 < ks) :
    r * deriv (fun r ↦ ks / r) r = (-ks) / r := by
  have hder : HasDerivAt (fun r ↦ ks / r) _ r :=
    (hasDerivAt_const _ ks).fun_div (hasDerivAt_id' _) (by positivity)
  rw [hder.deriv]
  field_simp
  ring

/-- The weight Gw = r²/(1 + ep·r²) satisfies (dGw/dr)² = 4·Gw/(1 + ep·r²)³ for r > 0 and ep > 0. -/
theorem sq_radial_deriv_of_bounded_weight (r ep Gw : ℝ) (hr : 0 < r) (hep : 0 < ep) (eGw : Gw = r ^ 2 / (1 + ep * r ^ 2)) :
    (deriv (fun r ↦ r ^ 2 / (1 + ep * r ^ 2)) r) ^ 2 = 4 * Gw / (1 + ep * r ^ 2) ^ 3 := by
  subst eGw
  have hder : HasDerivAt (fun r ↦ r ^ 2 / (1 + ep * r ^ 2)) _ r :=
    ((hasDerivAt_id' _).fun_pow 2).fun_div ((((hasDerivAt_id' _).fun_pow 2).const_mul ep).const_add 1) (by positivity)
  rw [hder.deriv]
  field_simp
  ring

/-- The kinetic energies at the speeds v1s and w = v1s − d1 differ by ms·d1·(v1s + w)/2. -/
theorem kinetic_energy_gap_factorization (ms d1 v1s : ℝ) (hms : 0 < ms) (hd1 : 0 < d1) (hv1s : 0 < v1s) :
    ms * v1s ^ 2 / 2 - ms * (v1s - d1) ^ 2 / 2 = ms * d1 * (v1s + (v1s - d1)) / 2 := by
  ring

end ThreeIdentitiesForTheEscapeOf
